import Mathlib

/-!
# The electronic factor in the rate of F + H₂ → HF + H

The reaction F + H₂ → HF + H is treated by conventional transition-state theory, with electronic motion separable from rotation and vibration. Spin-orbit coupling puts the two J = 1/2 states of the F atom an energy Ds above its four J = 3/2 states. The levels are in thermal equilibrium at temperature T, and y = Ds/(kB·T), where kB is Boltzmann's constant. Counted from the ground level, the atom's electronic partition function is 4 + 2·exp(−y). H₂ is a singlet, and reaction is assumed to pass through the lowest electronic doublet alone, so the rate coefficient k contains the electronic factor f = 2/(4 + 2·exp(−y)). With the activation energy defined as kB·T²·d(ln k)/dT, this factor contributes the term −Ds·d(ln f)/dy = −2·Ds·exp(−y)/(4 + 2·exp(−y)), which is minus the atom's mean electronic energy above its ground level.
-/

open Real

namespace TheElectronicFactorInTheRate

/-- For y > 0, the derivative of the electronic factor 2/(4 + 2·exp(−y)) with respect to the reduced splitting y is exp(−y)/(2 + exp(−y))². -/
theorem electronic_factor_deriv_wrt_reduced_splitting (y : ℝ) (hy : 0 < y) :
    deriv (fun y ↦ 2 / (4 + 2 * exp (-y))) y = exp (-y) / (2 + exp (-y)) ^ 2 := by
  have hder : HasDerivAt (fun y ↦ 2 / (4 + 2 * exp (-y))) _ y :=
    (hasDerivAt_const _ 2).fun_div (((hasDerivAt_id' _).fun_neg.exp.const_mul 2).const_add 4) (by positivity)
  rw [hder.deriv]
  field_simp
  ring

/-- For Ds > 0 and y > 0, minus the mean electronic energy of the F atom, −2·Ds·exp(−y)/(4 + 2·exp(−y)), equals −Ds/(1 + 2·exp(y)). -/
theorem neg_mean_electronic_energy_simplified (y Ds : ℝ) (hy : 0 < y) (hDs : 0 < Ds) :
    (-2) * Ds * exp (-y) / (4 + 2 * exp (-y)) = (-Ds) / (1 + 2 * exp y) := by
  simp only [Real.exp_add, Real.exp_sub, Real.exp_neg]
  field_simp
  ring

end TheElectronicFactorInTheRate
